import Mathlib

/-!
# Mixed potential of an abraded passive metal with unequal anodic Tafel slopes

Abrasion at open circuit keeps part of a passive metal bare. Metal oxidation is the sole anodic process, and one cathodic Tafel law holds over the whole surface. Reverse reactions, ohmic drops and transport limits are neglected.

E₀ is the mixed potential of the unabraded surface. At E₀, p and q are the anodic currents of the passive and bare areas, divided by that of the unabraded surface. The Tafel slopes, per natural logarithm of current, are sa (anodic, passive area), sb (anodic, bare area) and sc (cathodic). Further, sB = sa·sc/(sa + sc), se = sB·(1/sb − 1/sa) and st = q/(p + q).

At potential E, u = (E − E₀)(1/sb − 1/sa), and p + q·eᵘ is the relative anodic current divided by exp((E − E₀)/sa). Replacing ln(p + q·eᵘ) by its tangent at u = 0 gives the estimated potential drop ln(p + q)·sB/(1 + se·st).
-/

open Real

namespace MixedPotentialOfAnAbradedPassive

/-- The derivative of ln(p + q·eᵘ) with respect to u at u = 0 is q/(p + q), the bare area's share of the anodic current at E₀. -/
theorem deriv_log_scaled_anodic_current_at_zero (p q : ℝ) (hp : 0 < p) (hq : 0 < q) :
    deriv (fun u ↦ log (p + q * exp u)) 0 = q / (p + q) := by
  have hder : HasDerivAt (fun u ↦ log (p + q * exp u)) _ 0 :=
    (((hasDerivAt_id' _).exp.const_mul q).const_add p).log (by positivity)
  rw [hder.deriv]
  norm_num

/-- The coefficient sB/(1 + se·st) of ln(p + q) in the estimated potential drop is the reciprocal of a sum of inverse Tafel slopes. The sum consists of 1/sc and the mean of 1/sa and 1/sb with the weights 1 − st and st. -/
theorem tangent_drop_coefficient_eq_inv_sum_inverse_slopes (p q sa sb sc sB se st : ℝ) (hp : 0 < p) (hq : 0 < q) (hsa : 0 < sa) (hsb : 0 < sb)
    (hsc : 0 < sc) (hne : 1 + se * st ≠ 0) (hne1 : 1 / sc + (1 - st) / sa + st / sb ≠ 0)
    (esB : sB = sa * sc / (sa + sc)) (ese : se = sB * (1 / sb - 1 / sa))
    (est : st = q / (p + q)) :
    sB / (1 + se * st) = 1 / (1 / sc + (1 - st) / sa + st / sb) := by
  subst est ese esB
  field_simp
  ring

end MixedPotentialOfAnAbradedPassive
